import Mathlib

/-!
# Inorganic and organic carbon in pure water from conductivity

Water containing dissolved CO₂ has its conductivity read before and after its organic solutes are oxidised. It is assumed ideally dilute, electrically neutral and in acid–base equilibrium, with independently migrating ions H⁺, OH⁻ and HCO₃⁻ only (carbonate is neglected).

x is the H⁺ concentration, kw the ion product of water, k1 the first acid constant of CO₂* (dissolved CO₂ plus H₂CO₃). lh, lw, lb are the molar conductivities of H⁺, OH⁻, HCO₃⁻; Af = lh + lb and Bf = lw − lb. Charge balance gives the bicarbonate concentration qf = x − kw/x. The total inorganic carbon concentration is Gf = qf·(1 + x/k1), and the conductivity is kf = Af·x + Bf·kw/x.

nC, nH, nO count the carbon, hydrogen and oxygen atoms in an organic molecule, oxidised by O₂ to nC CO₂ and nH/2 H₂O.
-/

open Real

namespace InorganicAndOrganicCarbonInPure

/-- At x = √kw, the H⁺ concentration of carbon-free water, the conductivity expression equals (lh + lw)·√kw. -/
theorem conductivity_of_carbon_free_water (kw lh lw lb : ℝ) (hkw : 0 < kw) (hlh : 0 < lh) (hlw : 0 < lw) (hlb : 0 < lb) :
    (lh + lb) * √kw + (lw - lb) * kw / √kw = (lh + lw) * √kw := by
  field_simp
  rw [Real.sq_sqrt (by positivity)]
  ring

/-- Multiplied out, the total inorganic carbon is the bicarbonate term x − kw/x plus the CO₂* term (x² − kw)/k1. -/
theorem inorganic_carbon_eq_bicarbonate_plus_dissolved_co2 (x kw k1 qf Gf : ℝ) (hx : 0 < x) (hkw : 0 < kw) (hk1 : 0 < k1) (eqf : qf = x - kw / x)
    (eGf : Gf = qf * (1 + x / k1)) :
    Gf = x - kw / x + (x ^ 2 - kw) / k1 := by
  subst eGf eqf
  field_simp

/-- The derivative of the conductivity with respect to the H⁺ concentration x is Af − Bf·kw/x². -/
theorem deriv_conductivity_wrt_hydrogen_ion (x kw lh lw lb Af Bf : ℝ) (hx : 0 < x) (hkw : 0 < kw) (hlh : 0 < lh) (hlw : 0 < lw)
    (hlb : 0 < lb) (eAf : Af = lh + lb) (eBf : Bf = lw - lb) :
    deriv (fun x ↦ (lh + lb) * x + (lw - lb) * kw / x) x = Af - Bf * kw / x ^ 2 := by
  subst eBf eAf
  have hder : HasDerivAt (fun x ↦ (lh + lb) * x + (lw - lb) * kw / x) _ x :=
    ((hasDerivAt_id' _).const_mul (lh + lb)).fun_add ((hasDerivAt_const _ ((lw - lb) * kw)).fun_div (hasDerivAt_id' _) (by positivity))
  rw [hder.deriv]
  ring

/-- The derivative of the total inorganic carbon with respect to the H⁺ concentration x is 1 + kw/x² + 2x/k1. -/
theorem deriv_inorganic_carbon_wrt_hydrogen_ion (x kw k1 : ℝ) (hx : 0 < x) (hkw : 0 < kw) (hk1 : 0 < k1) :
    deriv (fun x ↦ (x - kw / x) * (1 + x / k1)) x = 1 + kw / x ^ 2 + 2 * x / k1 := by
  have hder : HasDerivAt (fun x ↦ (x - kw / x) * (1 + x / k1)) _ x :=
    ((hasDerivAt_id' _).fun_sub ((hasDerivAt_const _ kw).fun_div (hasDerivAt_id' _) (by positivity))).fun_mul (((hasDerivAt_id' _).div_const k1).const_add 1)
  rw [hder.deriv]
  field_simp
  ring

/-- For nonzero conductivity, the total inorganic carbon divided by the square of the conductivity equals (1 − kw/x²)(1 + k1/x) / (k1·(Af + Bf·kw/x²)²). -/
theorem inorganic_carbon_div_conductivity_sq (x kw k1 lh lw lb Af Bf qf Gf kf : ℝ) (hx : 0 < x) (hkw : 0 < kw) (hk1 : 0 < k1)
    (hlh : 0 < lh) (hlw : 0 < lw) (hlb : 0 < lb) (hne : kf ^ 2 ≠ 0)
    (hne1 : k1 * (Af + Bf * kw / x ^ 2) ^ 2 ≠ 0) (eAf : Af = lh + lb) (eBf : Bf = lw - lb)
    (eqf : qf = x - kw / x) (eGf : Gf = qf * (1 + x / k1)) (ekf : kf = Af * x + Bf * kw / x) :
    Gf / kf ^ 2 = (1 - kw / x ^ 2) * (1 + k1 / x) / (k1 * (Af + Bf * kw / x ^ 2) ^ 2) := by
  subst ekf eGf eqf eBf eAf
  field_simp
  ring

/-- The derivative of the conductivity divided by that of the bicarbonate concentration, both taken with respect to the H⁺ concentration x, equals (Af − Bf·kw/x²)/(1 + kw/x²). -/
theorem ratio_of_conductivity_and_bicarbonate_derivs (x kw lh lw lb Af Bf : ℝ) (hx : 0 < x) (hkw : 0 < kw) (hlh : 0 < lh) (hlw : 0 < lw)
    (hlb : 0 < lb) (hne : deriv (fun x ↦ x - kw / x) x ≠ 0) (eAf : Af = lh + lb)
    (eBf : Bf = lw - lb) :
    deriv (fun x ↦ (lh + lb) * x + (lw - lb) * kw / x) x / deriv (fun x ↦ x - kw / x) x = (Af - Bf * kw / x ^ 2) / (1 + kw / x ^ 2) := by
  subst eBf eAf
  have hder1 : HasDerivAt (fun x ↦ (lh + lb) * x + (lw - lb) * kw / x) _ x :=
    ((hasDerivAt_id' _).const_mul (lh + lb)).fun_add ((hasDerivAt_const _ ((lw - lb) * kw)).fun_div (hasDerivAt_id' _) (by positivity))
  have hder2 : HasDerivAt (fun x ↦ x - kw / x) _ x :=
    (hasDerivAt_id' _).fun_sub ((hasDerivAt_const _ kw).fun_div (hasDerivAt_id' _) (by positivity))
  rw [hder1.deriv, hder2.deriv]
  ring

/-- One organic molecule and nC + nH/4 − nO/2 molecules of O₂ together hold 2·nC + nH/2 oxygen atoms, as many as nC molecules of CO₂ and nH/2 molecules of H₂O. -/
theorem oxygen_balance_of_complete_oxidation (nC nH nO : ℝ) (hnC : 0 < nC) (hnH : 0 < nH) (hnO : 0 < nO) :
    nO + 2 * (nC + nH / 4 - nO / 2) = 2 * nC + nH / 2 := by
  ring

end InorganicAndOrganicCarbonInPure
